import Mathlib

/-!
# Thermal strain and shear-wave speeds in a germanium film on silicon

A (001) germanium film on a thick silicon substrate is free of stress at the growth temperature. On cooling by x, its in-plane length follows the substrate. Lengths shrink by the factors 1 − a1·x for free germanium and 1 − a2·x for silicon, where a1 and a2 are the constant linear expansion coefficients, referred to the lengths at the growth temperature.

At in-plane strain y, the film has the equal biaxial in-plane stress S = y·s and the shear stiffness G = c44 + k·y. Here s is the stress per unit strain, c44 the unstrained shear stiffness and k the change of G per unit strain; all three are taken as positive. One shear wave travels in the plane along x and is polarised along the film normal z, with ρv_xz² = G + S. For the other these directions are interchanged, with ρv_zx² = G. The density is ρ.
-/

open Real

namespace ThermalStrainAndShearWaveSpeeds

/-- The ratio of the film's in-plane length to that of free germanium at the same temperature has, at zero cooling, the derivative a1 − a2 with respect to the temperature drop x. -/
theorem deriv_film_length_ratio_at_zero_cooling (a1 a2 : ℝ) (ha1 : 0 < a1) (ha2 : 0 < a2) (hne : 1 - a1 * 0 ≠ 0) :
    deriv (fun x ↦ (1 - a2 * x) / (1 - a1 * x)) 0 = a1 - a2 := by
  have hder : HasDerivAt (fun x ↦ (1 - a2 * x) / (1 - a1 * x)) _ 0 :=
    (((hasDerivAt_id' _).const_mul a2).const_sub 1).fun_div (((hasDerivAt_id' _).const_mul a1).const_sub 1) (by positivity)
  rw [hder.deriv]
  ring

/-- The speed ratio v_xz/v_zx = √(1 + S/G) has, at zero strain, the derivative s/(2·c44) with respect to the in-plane strain y. The coefficient k does not appear in it. -/
theorem deriv_shear_speed_ratio_at_zero_strain (s k c44 : ℝ) (hs : 0 < s) (hk : 0 < k) (hc44 : 0 < c44) (hne : c44 + k * 0 ≠ 0) :
    deriv (fun y ↦ √(1 + y * s / (c44 + k * y))) 0 = s / (2 * c44) := by
  have hder : HasDerivAt (fun y ↦ √(1 + y * s / (c44 + k * y))) _ 0 :=
    ((((hasDerivAt_id' _).mul_const s).fun_div (((hasDerivAt_id' _).const_mul k).const_add c44) (by positivity)).const_add 1).sqrt (by positivity)
  rw [hder.deriv]
  grind

end ThermalStrainAndShearWaveSpeeds
